import Mathlib

/-!
# Sensitivity of the plasmon mean free path in an electron gas

A fast nonrelativistic electron crosses a homogeneous electron gas and loses energy only to plasmons, which are undamped and dispersionless up to a cutoff wavevector q_c. The electron energy E is much larger than the plasmon energy E_p = ħω_p. The premise is the first Born result for the inelastic mean free path, to leading order in E_p/E: λ = 2a₀E/(E_p L), with L = ln(q_c v/ω_p), where a₀ is the Bohr radius and v the electron speed.

The theorems use atomic units (ħ = m = a₀ = 1): x is E, p is E_p = ω_p, and b is q_c, all positive. Thus √(2x) is v, log(b√(2x)/p) is L, assumed nonzero, and 2x/(p log(b√(2x)/p)) is λ. The sensitivity of λ to a parameter X is (X/λ) ∂λ/∂X, with the other two parameters fixed.
-/

open Real

namespace SensitivityOfThePlasmonMeanFree

/-- At fixed plasmon energy and cutoff wavevector, the sensitivity of the mean free path to the electron energy is (E/λ) ∂λ/∂E = 1 − 1/(2L). -/
theorem mean_free_path_sensitivity_to_electron_energy (x p b : ℝ) (hx : 0 < x) (hp : 0 < p) (hb : 0 < b)
    (hne : 2 * x / (p * log (b * √(2 * x) / p)) ≠ 0) (hne1 : p * log (b * √(2 * x) / p) ≠ 0)
    (hne2 : 2 * log (b * √(2 * x) / p) ≠ 0) :
    x * deriv (fun x ↦ 2 * x / (p * log (b * √(2 * x) / p))) x / (2 * x / (p * log (b * √(2 * x) / p))) = 1 - 1 / (2 * log (b * √(2 * x) / p)) := by
  have hder : HasDerivAt (fun x ↦ 2 * x / (p * log (b * √(2 * x) / p))) _ x :=
    ((hasDerivAt_id' _).const_mul 2).fun_div (((((((hasDerivAt_id' _).const_mul 2).sqrt (by positivity)).const_mul b).div_const p).log (by positivity)).const_mul p) hne1
  rw [hder.deriv]
  grind

/-- At fixed electron energy and plasmon energy, the sensitivity of the mean free path to the cutoff wavevector is (q_c/λ) ∂λ/∂q_c = −1/L. -/
theorem mean_free_path_sensitivity_to_cutoff_wavevector (x p b : ℝ) (hx : 0 < x) (hp : 0 < p) (hb : 0 < b)
    (hne : 2 * x / (p * log (b * √(2 * x) / p)) ≠ 0) (hne1 : p * log (b * √(2 * x) / p) ≠ 0)
    (hne2 : log (b * √(2 * x) / p) ≠ 0) :
    b * deriv (fun b ↦ 2 * x / (p * log (b * √(2 * x) / p))) b / (2 * x / (p * log (b * √(2 * x) / p))) = (-1) / log (b * √(2 * x) / p) := by
  have hder : HasDerivAt (fun b ↦ 2 * x / (p * log (b * √(2 * x) / p))) _ b :=
    (hasDerivAt_const _ (2 * x)).fun_div (((((hasDerivAt_id' _).mul_const (√(2 * x))).div_const p).log (by positivity)).const_mul p) hne1
  rw [hder.deriv]
  field_simp
  ring

/-- At fixed electron energy and cutoff wavevector, the sensitivity of the mean free path to the plasmon energy is (E_p/λ) ∂λ/∂E_p = −1 + 1/L. -/
theorem mean_free_path_sensitivity_to_plasmon_energy (x p b : ℝ) (hx : 0 < x) (hp : 0 < p) (hb : 0 < b)
    (hne : 2 * x / (p * log (b * √(2 * x) / p)) ≠ 0) (hne1 : p * log (b * √(2 * x) / p) ≠ 0)
    (hne2 : log (b * √(2 * x) / p) ≠ 0) :
    p * deriv (fun p ↦ 2 * x / (p * log (b * √(2 * x) / p))) p / (2 * x / (p * log (b * √(2 * x) / p))) = (-1) + 1 / log (b * √(2 * x) / p) := by
  have hder : HasDerivAt (fun p ↦ 2 * x / (p * log (b * √(2 * x) / p))) _ p :=
    (hasDerivAt_const _ (2 * x)).fun_div ((hasDerivAt_id' _).fun_mul (((hasDerivAt_const _ (b * √(2 * x))).fun_div (hasDerivAt_id' _) (by positivity)).log (by positivity))) hne1
  rw [hder.deriv]
  field_simp
  ring

end SensitivityOfThePlasmonMeanFree
